import Mathlib

/-!
# Valence-band cubic with spin-orbit coupling

The valence states of a diamond-structure semiconductor are described in the basis X, Y, Z times spin by H = D ⊗ 1 + b L·σ. Here D is a real symmetric 3×3 matrix of second order in the wavevector, L is the orbital angular momentum in units of ħ, and σ are the Pauli matrices. The doublet energies are the roots of a cubic.

The symbol b is one third of the spin-orbit splitting. At zero wavevector, x is the electron energy. At a general wavevector, y is the electron energy minus tr D/3 and minus b. With D′ = D − (tr D/3)·1 the traceless part of D, dt is det D′ and dl is √(tr D′²/6).
-/

open Real

namespace ValenceBandCubicWithSpinOrbit

/-- At zero wavevector, the cubic in the electron energy x factorises as −(x − b)²(x + 2b). -/
theorem zero_wavevector_cubic_factorization (x b : ℝ) (hb : 0 < b) :
    (-x) ^ 3 - b ^ 2 * ((-3) * x) - 2 * b ^ 3 = (-(x - b) ^ 2) * (x + 2 * b) := by
  ring

/-- The cubic X³ − 3PX − 2Q, with P = b² + dl² and Q = dt/2 − b³, is rewritten in terms of y by setting X = b + y. It becomes 3b(y² − dl²) plus the terms y³ − 3dl²y − dt, which do not contain b. -/
theorem valence_cubic_shifted_by_spin_orbit_energy (y dt b dl : ℝ) (hb : 0 < b) (hdl : 0 < dl) :
    (b + y) ^ 3 - 3 * (b ^ 2 + dl ^ 2) * (b + y) - 2 * (dt / 2 - b ^ 3) = 3 * b * (y ^ 2 - dl ^ 2) + y ^ 3 - 3 * dl ^ 2 * y - dt := by
  ring

end ValenceBandCubicWithSpinOrbit
